import Mathlib

/-!
# Exact exchange in H⁻ and in spin-depolarised hydrogen

Hartree atomic units are used, with a fixed nucleus of charge 1 and no correlation. Electrons occupy the orbital φ = (z³/π)^(1/2) exp(−zr), where z is the exponent and r the distance from the nucleus. The Coulomb potential of φ² is u = 1/r − (z + 1/r) exp(−2zr). For spin occupations f↑ and f↓, the following are taken as given: the Hartree potential is (f↑ + f↓)u and the Hartree energy (5z/16)(f↑ + f↓)²; the exact-exchange potential of spin σ is −fσ u and the exchange energy −(5z/16)(f↑² + f↓²), kept by convention for fractional occupations.

In H⁻, f↑ = f↓ = 1. In hydrogen with spin polarisation p, z = 1, f↑ = (1 + p)/2 and f↓ = (1 − p)/2. SXp denotes 5(1 − p²)/32, the closed form of this atom's self-interaction residue, its Hartree plus exact-exchange energy.
-/

open Real

namespace ExactExchangeInHAndIn

/-- For H⁻ with r > 0 and z > 0, the nuclear potential −1/r, the Hartree potential 2u and the exact-exchange potential −u add up to −(z + 1/r) exp(−2zr). -/
theorem hydride_total_potential_with_exact_exchange (r z u : ℝ) (hr : 0 < r) (hz : 0 < z) (eu : u = 1 / r - (z + 1 / r) * exp ((-2) * z * r)) :
    (-1) / r + 2 * u - u = (-(z + 1 / r)) * exp ((-2) * z * r) := by
  subst eu
  ring

/-- For hydrogen with spin polarisation p > 0, the Hartree energy 5/16 and the exact-exchange energy −(5/16)(f↑² + f↓²) add up to the residue 5(1 − p²)/32. -/
theorem self_interaction_residue_at_spin_polarisation (p SXp : ℝ) (hp : 0 < p) (eSXp : SXp = 5 * (1 - p ^ 2) / 32) :
    5 / 16 - 5 / 16 * (((1 + p) / 2) ^ 2 + ((1 - p) / 2) ^ 2) = SXp := by
  subst eSXp
  ring

/-- For p > 0, the Hartree repulsion (5/8) f↑ f↓ between the spin-up and spin-down parts of the hydrogen density equals the residue 5(1 − p²)/32. -/
theorem residue_equals_repulsion_between_spin_densities (p SXp : ℝ) (hp : 0 < p) (eSXp : SXp = 5 * (1 - p ^ 2) / 32) :
    5 / 8 * ((1 + p) / 2) * ((1 - p) / 2) = SXp := by
  subst eSXp
  ring

end ExactExchangeInHAndIn
